import Mathlib

/-!
# Precursor density in a cylindrical blind via during polysilicon deposition

Polysilicon is deposited from a gaseous precursor in a cylindrical blind via of radius a and depth H. The precursor molecules fly from wall to wall without gas-phase collisions and react at each wall impact with the sticking probability s. The premises are a steady state, uniform temperature and s, H ≫ a, s ≪ 1, cosine re-emission of unreacted molecules, and negligible consumption at the floor. The coordinate z is the distance from the mouth (z = 0) toward the floor (z = H). In this model, the precursor density at z divided by that at the mouth is cosh(√(3s/4)·(H − z)/a) / cosh(√(3s/4)·H/a), called the relative density here. The local growth rate is proportional to the density.
-/

open Real

namespace PrecursorDensityInACylindricalBlind

/-- At the mouth of the via, the relative density given by the cosh profile is 1. -/
theorem relative_density_at_mouth_eq_one (a H s : ℝ) (ha : 0 < a) (hH : 0 < H) (hs : 0 < s) :
    cosh (√(3 * s / 4) * (H - 0) / a) / cosh (√(3 * s / 4) * H / a) = 1 := by
  field_simp
  ring

/-- The derivative of the relative density with respect to z is zero at the floor of the via. -/
theorem relative_density_gradient_at_floor_eq_zero (a H s : ℝ) (ha : 0 < a) (hH : 0 < H) (hs : 0 < s) :
    deriv (fun z ↦ cosh (√(3 * s / 4) * (H - z) / a) / cosh (√(3 * s / 4) * H / a)) H = 0 := by
  have hder : HasDerivAt (fun z ↦ cosh (√(3 * s / 4) * (H - z) / a) / cosh (√(3 * s / 4) * H / a)) _ H :=
    ((((hasDerivAt_id' _).const_sub H).const_mul (√(3 * s / 4))).div_const a).cosh.div_const (cosh (√(3 * s / 4) * H / a))
  rw [hder.deriv]
  norm_num

/-- At the floor of the via, the relative density given by the cosh profile equals 1 / cosh((H/a)·√(3s/4)). -/
theorem relative_density_at_floor (a H s : ℝ) (ha : 0 < a) (hH : 0 < H) (hs : 0 < s) :
    cosh (√(3 * s / 4) * (H - H) / a) / cosh (√(3 * s / 4) * H / a) = 1 / cosh (H / a * √(3 * s / 4)) := by
  simp
  ring

end PrecursorDensityInACylindricalBlind
